import Mathlib

/-!
# Photon survival when two quantum dots are swept through a cavity resonance

A lossless cavity mode holding one photon couples, in rotating-wave form, to two mutually uncoupled two-level quantum dots without decay or dephasing. The couplings gⱼ are constant, and the exciton detunings βⱼt vanish together at t = 0. For slopes βⱼ of opposite sign, the photon's survival amplitude is x₁ + x₂ − 1, where xⱼ = exp(−πgⱼ²/(ħ|βⱼ|)). The symbols k1 and k2 denote x₁ and x₂.

For equal couplings g and slopes β₁ = −β₂ = β > 0, the Hamiltonian is that of a spin 1. A spin 1/2 undergoing the same rotation has coupling g/√2 and slope difference β. The Landau–Zener survival probability for coupling V and slope difference β is taken as exp(−2πV²/(ħβ)). The symbols hb, g1 and b1 denote ħ, g and β.
-/

open Real

namespace PhotonSurvivalWhenTwoQuantumDots

/-- The expression x₁ + x₂ − 1 for the photon's survival amplitude at opposite slopes equals the product x₁x₂ minus the term (1 − x₁)(1 − x₂). -/
theorem opposite_slope_amplitude_eq_product_sub_term (k1 k2 : ℝ) (hk1 : 0 < k1) (hk2 : 0 < k2) :
    k1 * k2 - (1 - k1) * (1 - k2) = k1 + k2 - 1 := by
  ring

/-- For coupling g/√2 and slope difference β, the Landau–Zener expression exp(−2π(g/√2)²/(ħβ)) equals exp(−πg²/(ħβ)). -/
theorem landau_zener_expression_at_spin_half_coupling (hb g1 b1 : ℝ) (hhb : 0 < hb) (hg1 : 0 < g1) (hb1 : 0 < b1) :
    exp ((-2) * π * (g1 / √2) ^ 2 / (hb * b1)) = exp ((-π) * g1 ^ 2 / (hb * b1)) := by
  field_simp
  rw [Real.sq_sqrt (by positivity)]
  ring

end PhotonSurvivalWhenTwoQuantumDots
